import Mathlib

/-!
# Threshold for the lengthening of a thin wire growing from a gas

A wire lengthens at fixed diameter d from an ideal gas reservoir at fixed temperature and pressures. L is its length, v the volume per formula unit, g the diameter-independent sidewall free energy per area, and m the chemical potential per unit of the gas minus that of the bulk solid. An unstrained cylinder holds N = πd²L/(4v) units and has Gibbs energy G = −Nm + πdLg, omitting end terms independent of L.

In a simple cubic lattice model, x is the spacing, x³ the volume per unit and b the energy to break a nearest-neighbour bond. For layers with M sites and E exposed lateral sides, the growth condition, taken as given, is m > Eb/(2M). A square section has n sites per edge. A cube face has surface energy b/(2x²); averaged around a circle, the sidewall energy is 2b/(πx²).
-/

open Real

namespace ThresholdForTheLengtheningOfA

/-- For a cylindrical wire at fixed diameter, the change in Gibbs energy per unit added, (∂G/∂L)/(∂N/∂L), equals −m + 4gv/d. -/
theorem gibbs_energy_per_unit_added_by_lengthening (d L g v m : ℝ) (hd : 0 < d) (hL : 0 < L) (hg : 0 < g) (hv : 0 < v) (hm : 0 < m)
    (hne : deriv (fun L ↦ π * d ^ 2 * L / (4 * v)) L ≠ 0) :
    deriv (fun L ↦ (-π) * d ^ 2 * L * m / (4 * v) + π * d * L * g) L / deriv (fun L ↦ π * d ^ 2 * L / (4 * v)) L = (-m) + 4 * g * v / d := by
  have hder1 : HasDerivAt (fun L ↦ (-π) * d ^ 2 * L * m / (4 * v) + π * d * L * g) _ L :=
    ((((hasDerivAt_id' _).const_mul ((-π) * d ^ 2)).mul_const m).div_const (4 * v)).fun_add (((hasDerivAt_id' _).const_mul (π * d)).mul_const g)
  have hder2 : HasDerivAt (fun L ↦ π * d ^ 2 * L / (4 * v)) _ L :=
    ((hasDerivAt_id' _).const_mul (π * d ^ 2)).div_const (4 * v)
  rw [hder1.deriv, hder2.deriv]
  field_simp

/-- At the diameter d = 4gv/m, the derivative of the Gibbs energy with respect to the wire's length is zero. -/
theorem gibbs_energy_length_derivative_zero_at_threshold_diameter (L g v m : ℝ) (hL : 0 < L) (hg : 0 < g) (hv : 0 < v) (hm : 0 < m) :
    deriv (fun L ↦ (-π) * (4 * g * v / m) ^ 2 * L * m / (4 * v) + π * (4 * g * v / m) * L * g) L = 0 := by
  have hder : HasDerivAt (fun L ↦ (-π) * (4 * g * v / m) ^ 2 * L * m / (4 * v) + π * (4 * g * v / m) * L * g) _ L :=
    ((((hasDerivAt_id' _).const_mul ((-π) * (4 * g * v / m) ^ 2)).mul_const m).div_const (4 * v)).fun_add (((hasDerivAt_id' _).const_mul (π * (4 * g * v / m))).mul_const g)
  rw [hder.deriv]
  field_simp
  ring

/-- For a square section with E = 4n and M = n², the threshold Eb/(2M) equals four times the cube-face surface energy b/(2x²) times the volume per unit x³, divided by the width nx. -/
theorem square_wire_bond_threshold_in_surface_energy_form (b x n : ℝ) (hb : 0 < b) (hx : 0 < x) (hn : 0 < n) :
    4 * n * b / (2 * n ^ 2) = 4 * (b / (2 * x ^ 2)) * x ^ 3 / (n * x) := by
  field_simp

/-- With the leading-order counts E = 4d/x and M = πd²/(4x²) for a circular section, the threshold Eb/(2M) equals four times the mean sidewall energy 2b/(πx²) times the volume per unit x³, divided by the diameter d. -/
theorem round_wire_bond_threshold_in_mean_surface_energy_form (d b x : ℝ) (hd : 0 < d) (hb : 0 < b) (hx : 0 < x) :
    4 * d / x * b / (2 * π * d ^ 2 / (4 * x ^ 2)) = 4 * (2 * b / (π * x ^ 2)) * x ^ 3 / d := by
  field_simp
  ring

end ThresholdForTheLengtheningOfA
